import Mathlib

/-!
# Boundary conditions for the Laplace-transformed temperature in a laser-flash-heated sheet

A sheet of thickness L, with constant thermal diffusivity a and heat capacity per volume C, starts at uniform temperature. Its front face absorbs an energy Q per area with flux Q·p(t), and no other heat crosses either face. Let z be the Laplace variable conjugate to time and P(z) the transform of the pulse shape p. The transformed temperature rise is Q·L·P(z)/(C·a) times the dimensionless profile cosh(q(1 − x))/(q·sinh q). Here x is the depth divided by L, so x = 0 is the front face and x = 1 the rear face, and q = √(z·L²/a), taken real and positive in the theorems. Derivatives are with respect to x. In these units the front flux condition requires minus the profile's slope to be 1, and the insulated rear face requires zero slope.
-/

open Real

namespace BoundaryConditionsForTheLaplaceTransformed

/-- For q > 0, minus the slope of the profile cosh(q(1 − x))/(q·sinh q) at the front face x = 0 equals 1, which is the condition for the absorbed flux in dimensionless form. -/
theorem profile_satisfies_front_flux_condition (q : ℝ) (hq : 0 < q) :
    -deriv (fun x ↦ cosh (q * (1 - x)) / (q * sinh q)) 0 = 1 := by
  have hder : HasDerivAt (fun x ↦ cosh (q * (1 - x)) / (q * sinh q)) _ 0 :=
    (((hasDerivAt_id' _).const_sub 1).const_mul q).cosh.div_const (q * sinh q)
  rw [hder.deriv]
  field_simp
  ring

/-- For q > 0, the slope of the profile cosh(q(1 − x))/(q·sinh q) vanishes at the rear face x = 1, which is the condition that no heat crosses that face. -/
theorem profile_satisfies_insulated_rear_condition (q : ℝ) (hq : 0 < q) :
    deriv (fun x ↦ cosh (q * (1 - x)) / (q * sinh q)) 1 = 0 := by
  have hder : HasDerivAt (fun x ↦ cosh (q * (1 - x)) / (q * sinh q)) _ 1 :=
    (((hasDerivAt_id' _).const_sub 1).const_mul q).cosh.div_const (q * sinh q)
  rw [hder.deriv]
  norm_num

end BoundaryConditionsForTheLaplaceTransformed
